import Mathlib

/-!
# Temperature profile and via heat of a metal line on a dielectric film

A straight metal line of length L, width w, thickness t and thermal conductivity kmet lies on a dielectric film of thickness h and conductivity kdie, above a substrate of fixed temperature. The line is heated steadily with constant power p per unit length. Heat leaves it only straight down through the film and through ideal vias, which hold their ends of the line at substrate temperature. The temperature is uniform over the line's cross-section, and the conductivities are constant.

The position x is measured along the line from a via at x = 0. Temperature rises are relative to the substrate; without vias the rise is p·h/(kdie·w). The length s = √(kmet·t·h/kdie) is written out in the first two theorems, where the end at x = L is insulated. In the third, a second ideal via is at x = L.
-/

open Real

namespace TemperatureProfileAndViaHeatOf

/-- The temperature profile of the line with one ideal via has zero rise above the substrate at the via, x = 0. -/
theorem temperature_rise_zero_at_via (L w t h kmet kdie p : ℝ) (hL : 0 < L) (hw : 0 < w) (ht : 0 < t) (hh : 0 < h)
    (hkmet : 0 < kmet) (hkdie : 0 < kdie) (hp : 0 < p) :
    p * h / (kdie * w) * (1 - cosh ((L - 0) / √(kmet * t * h / kdie)) / cosh (L / √(kmet * t * h / kdie))) = 0 := by
  field_simp
  ring

/-- The temperature profile of the line with one ideal via has zero slope at the insulated end, x = L. -/
theorem temperature_slope_zero_at_insulated_end (L w t h kmet kdie p : ℝ) (hL : 0 < L) (hw : 0 < w) (ht : 0 < t) (hh : 0 < h)
    (hkmet : 0 < kmet) (hkdie : 0 < kdie) (hp : 0 < p) :
    deriv (fun x ↦ p * h / (kdie * w) * (1 - cosh ((L - x) / √(kmet * t * h / kdie)) / cosh (L / √(kmet * t * h / kdie)))) L = 0 := by
  have hder : HasDerivAt (fun x ↦ p * h / (kdie * w) * (1 - cosh ((L - x) / √(kmet * t * h / kdie)) / cosh (L / √(kmet * t * h / kdie)))) _ L :=
    (((((hasDerivAt_id' _).const_sub L).div_const (√(kmet * t * h / kdie))).cosh.div_const (cosh (L / √(kmet * t * h / kdie)))).const_sub 1).const_mul (p * h / (kdie * w))
  rw [hder.deriv]
  norm_num

/-- For a line with an ideal via at each end, the fraction of the heat that enters the two vias is 2s²/L times the slope at x = 0 of the temperature rise relative to that without vias. For the given profile it equals tanh(L/(2s))/(L/(2s)). -/
theorem captured_fraction_two_vias_from_slope (L s : ℝ) (hL : 0 < L) (hs : 0 < s) :
    2 * s ^ 2 * deriv (fun x ↦ 1 - cosh ((L / 2 - x) / s) / cosh (L / (2 * s))) 0 / L = tanh (L / (2 * s)) / (L / (2 * s)) := by
  have hder : HasDerivAt (fun x ↦ 1 - cosh ((L / 2 - x) / s) / cosh (L / (2 * s))) _ 0 :=
    ((((hasDerivAt_id' _).const_sub (L / 2)).div_const s).cosh.div_const (cosh (L / (2 * s)))).const_sub 1
  rw [hder.deriv]
  simp only [Real.sinh_eq, Real.cosh_eq, Real.tanh_eq_sinh_div_cosh]
  field_simp
  ring

end TemperatureProfileAndViaHeatOf
